import Mathlib

/-!
# Dissolving resist edge: KPZ crossover scales and moments of the exponentiated height

A resist edge dissolves along its normal at mean rate Rs. At small slopes its moving-frame height u obeys the KPZ equation ∂u/∂t = nus·∂²u/∂y² + (Rs/2)(∂u/∂y)² + η, with smoothing coefficient nus and Gaussian noise η of covariance 2D·δ(y−y′)·δ(t−t′); As = D/nus. The nonlinearity matters beyond length yx and time tx.

With ell = 2·nus/Rs, the n-point moments of Z = exp(u/ell) obey a linear equation with pair attraction 2·nus·c·δ(yᵢ−yⱼ), where c = As/ell² (written cs or cc). Its leading eigenfunction is exp(−(c/2)Σ|yᵢ−yⱼ|), summed over pairs, with growth rate γₙ = nus·c²·n(n²−1)/12; psi3 is its form for three positions y1<y2<y3. Further, ss = n/ell, Ks = As²·Rs/2, t is time, and y is position along the edge, measured from a point start.

Frozen rate disorder with covariance sg²·exp(−πr²/aa²) at distance r, treated as noise in time, gives As = sg²·aa²/(2·nus·Rs).
-/

open Real

namespace DissolvingResistEdgeKpzCrossoverScales

/-- With length measured in units of yx = nus²/(Rs²·As) and time in units of tx = nus³/(Rs⁴·As²), the smoothing coefficient nus·tx/yx² equals 1. -/
theorem rescaled_smoothing_coefficient_eq_one (Rs nus As tx yx : ℝ) (hRs : 0 < Rs) (hnus : 0 < nus) (hAs : 0 < As)
    (etx : tx = nus ^ 3 / (Rs ^ 4 * As ^ 2)) (eyx : yx = nus ^ 2 / (Rs ^ 2 * As)) :
    nus * tx / yx ^ 2 = 1 := by
  subst eyx etx
  field_simp

/-- With height measured in units of nus/Rs, length in units of yx and time in units of tx, the noise strength D = As·nus becomes D·tx/((nus/Rs)²·yx), which equals 1. -/
theorem rescaled_noise_strength_eq_one (Rs nus As tx yx : ℝ) (hRs : 0 < Rs) (hnus : 0 < nus) (hAs : 0 < As)
    (etx : tx = nus ^ 3 / (Rs ^ 4 * As ^ 2)) (eyx : yx = nus ^ 2 / (Rs ^ 2 * As)) :
    As * nus * tx / ((nus / Rs) ^ 2 * yx) = 1 := by
  subst eyx etx
  field_simp

/-- For the three-point function psi3 = exp(−(cs/2)·[(y2−y1) + (y3−y1) + (y3−y2)]), the derivative with respect to y2 minus the derivative with respect to y1, divided by psi3, equals −cs. -/
theorem three_point_eigenfunction_log_derivative_difference (cs y1 y2 y3 psi3 : ℝ) (hcs : 0 < cs) (hy1 : 0 < y1) (hy2 : 0 < y2) (hy3 : 0 < y3)
    (epsi3 : psi3 = exp ((-cs) / 2 * (y2 - y1 + (y3 - y1) + (y3 - y2)))) :
    (deriv (fun y2 ↦ exp ((-cs) / 2 * (y2 - y1 + (y3 - y1) + (y3 - y2)))) y2 - deriv (fun y1 ↦ exp ((-cs) / 2 * (y2 - y1 + (y3 - y1) + (y3 - y2)))) y1) / psi3 = -cs := by
  subst epsi3
  have hder1 : HasDerivAt (fun y2 ↦ exp ((-cs) / 2 * (y2 - y1 + (y3 - y1) + (y3 - y2)))) _ y2 :=
    (((((hasDerivAt_id' _).sub_const y1).add_const (y3 - y1)).fun_add ((hasDerivAt_id' _).const_sub y3)).const_mul ((-cs) / 2)).exp
  have hder2 : HasDerivAt (fun y1 ↦ exp ((-cs) / 2 * (y2 - y1 + (y3 - y1) + (y3 - y2)))) _ y1 :=
    (((((hasDerivAt_id' _).const_sub y2).fun_add ((hasDerivAt_id' _).const_sub y3)).add_const (y3 - y2)).const_mul ((-cs) / 2)).exp
  rw [hder1.deriv, hder2.deriv]
  field_simp
  ring

/-- The expression for the growth rate γₙ at n = ss·ell, plus the term ss·nus·cc²·ell/12 from a constant velocity added to the height, equals Ks·ss³/12. -/
theorem shifted_moment_growth_rate_is_cubic (Rs nus As ss Ks ell cc : ℝ) (hRs : 0 < Rs) (hnus : 0 < nus) (hAs : 0 < As)
    (hss : 0 < ss) (eKs : Ks = As ^ 2 * Rs / 2) (eell : ell = 2 * nus / Rs)
    (ecc : cc = As / ell ^ 2) :
    nus * cc ^ 2 * (ss * ell) * ((ss * ell) ^ 2 - 1) / 12 + ss * nus * cc ^ 2 * ell / 12 = Ks * ss ^ 3 / 12 := by
  subst ecc eell eKs
  field_simp
  ring

/-- The diffusive exponent y²/(4·nus·t) at distance y from a point start, multiplied by ell to convert it to a height, equals the parabola y²/(2·Rs·t). -/
theorem point_start_parabolic_height_loss (y t Rs nus ell : ℝ) (hy : 0 < y) (ht : 0 < t) (hRs : 0 < Rs) (hnus : 0 < nus)
    (eell : ell = 2 * nus / Rs) :
    ell * y ^ 2 / (4 * nus * t) = y ^ 2 / (2 * Rs * t) := by
  subst eell
  field_simp
  ring

/-- For As = sg²·aa²/(2·nus·Rs), the crossover length nus²/(Rs²·As) equals 2·nus³/(sg²·aa²·Rs). -/
theorem crossover_length_for_frozen_disorder (Rs nus sg aa : ℝ) (hRs : 0 < Rs) (hnus : 0 < nus) (hsg : 0 < sg) (haa : 0 < aa) :
    nus ^ 2 / (Rs ^ 2 * (sg ^ 2 * aa ^ 2 / (2 * nus * Rs))) = 2 * nus ^ 3 / (sg ^ 2 * aa ^ 2 * Rs) := by
  field_simp

/-- For As = sg²·aa²/(2·nus·Rs), the crossover time nus³/(Rs⁴·As²) equals 4·nus⁵/(sg⁴·aa⁴·Rs²). -/
theorem crossover_time_for_frozen_disorder (Rs nus sg aa : ℝ) (hRs : 0 < Rs) (hnus : 0 < nus) (hsg : 0 < sg) (haa : 0 < aa) :
    nus ^ 3 / (Rs ^ 4 * (sg ^ 2 * aa ^ 2 / (2 * nus * Rs)) ^ 2) = 4 * nus ^ 5 / (sg ^ 4 * aa ^ 4 * Rs ^ 2) := by
  field_simp
  ring

end DissolvingResistEdgeKpzCrossoverScales
